import Mathlib

/-!
# Trial-state energy and lower band of a Raman spin-orbit coupled atom

An atom of mass m has two internal states coupled by Raman beams with uniform two-photon Rabi frequency Ω > 0, zero detuning and momentum transfer 2ħk_L along x. Spontaneous emission and interactions are neglected. At quasimomentum ħq its Hamiltonian is ħ²(q + k_L σ_z)²/2m + (ħΩ/2)σ_x, with Pauli matrices σ_x and σ_z. Energies are in units of E_L = ħ²k_L²/2m.

In the theorems, u = q/k_L is the scaled quasimomentum, s = ħΩ/(4E_L) is the scaled coupling, and rho = √(u² + s²). Em = u² + 1 − 2·rho is the lower band energy divided by E_L. The variable t is the mixing angle of the trial state exp(iqx)·(sin(t/2) exp(ik_L x), −cos(t/2) exp(−ik_L x)). The energy of this state, (u − cos t)² + sin²t − 2s sin t, is taken as given.
-/

open Real

namespace TrialStateEnergyAndLowerBand

/-- For s > 0 and t > 0, the trial-state energy (u − cos t)² + sin²t − 2s sin t equals (u − cos t)² + (sin t − s)² − s². -/
theorem trial_energy_completed_square (u s t : ℝ) (hs : 0 < s) (ht : 0 < t) :
    (u - cos t) ^ 2 + (sin t) ^ 2 - 2 * s * sin t = (u - cos t) ^ 2 + (sin t - s) ^ 2 - s ^ 2 := by
  ring

/-- For s > 0, the completed-square trial energy, with u/rho in place of cos t and s/rho in place of sin t, equals the lower band energy Em = u² + 1 − 2·rho. -/
theorem trial_energy_at_radial_point_eq_lower_band (u s rho Em : ℝ) (hs : 0 < s) (hne : rho ≠ 0) (erho : rho = √(u ^ 2 + s ^ 2))
    (eEm : Em = u ^ 2 + 1 - 2 * rho) :
    (u - u / rho) ^ 2 + (s / rho - s) ^ 2 - s ^ 2 = Em := by
  subst eEm erho
  grind

end TrialStateEnergyAndLowerBand
